import Mathlib

/-!
# Scharfetter–Gummel electron flux along a mesh edge and the Bernoulli function

Electrons in a semiconductor drift and diffuse along a mesh edge of length h from node i to node j. The diffusion coefficient D is constant, and the scaled potential u = ψ/V_T (electric potential over thermal voltage) is linear along the edge. With the Einstein relation, the particle flux of the density n is F = D(n du/dx − dn/dx).

In the theorems, s is the distance from node i divided by h, and d = u_j − u_i is the scaled potential step, taken positive. The symbols a and b are the electron densities at node i (s = 0) and node j (s = 1), and prof is the density at s of an exponential profile between these values. Thus d·prof minus the profile's derivative with respect to s is Fh/D. The Bernoulli function is B(d) = d/(exp(d) − 1), so B(−d) = d/(1 − exp(−d)).
-/

open Real

namespace ScharfetterGummelElectronFluxAlongA

/-- For positive a, b and d, the density profile a + (b − a)(exp(d·s) − 1)/(exp(d) − 1) has, at every s > 0, the drift-diffusion flux a·B(−d) − b·B(d) in units of D/h. This is the Scharfetter–Gummel expression, which does not depend on s. -/
theorem exponential_profile_carries_scharfetter_gummel_flux (s d a b prof : ℝ) (hs : 0 < s) (hd : 0 < d) (ha : 0 < a) (hb : 0 < b)
    (hne : exp d - 1 ≠ 0) (hne1 : 1 - exp (-d) ≠ 0)
    (eprof : prof = a + (b - a) * (exp (d * s) - 1) / (exp d - 1)) :
    d * prof - deriv (fun s ↦ a + (b - a) * (exp (d * s) - 1) / (exp d - 1)) s = a * d / (1 - exp (-d)) - b * d / (exp d - 1) := by
  subst eprof
  have hder : HasDerivAt (fun s ↦ a + (b - a) * (exp (d * s) - 1) / (exp d - 1)) _ s :=
    (((((hasDerivAt_id' _).const_mul d).exp.sub_const 1).const_mul (b - a)).div_const (exp d - 1)).const_add a
  rw [hder.deriv]
  simp only [Real.exp_add, Real.exp_sub, Real.exp_neg]
  field_simp
  ring

/-- For a positive scaled potential step d, the two Bernoulli coefficients of an edge differ by that step: B(−d) − B(d) = d. -/
theorem bernoulli_coefficients_differ_by_potential_step (d : ℝ) (hd : 0 < d) (hne : 1 - exp (-d) ≠ 0) (hne1 : exp d - 1 ≠ 0) :
    d / (1 - exp (-d)) - d / (exp d - 1) = d := by
  simp only [Real.exp_add, Real.exp_sub, Real.exp_neg]
  field_simp

end ScharfetterGummelElectronFluxAlongA
